import Mathlib

/-!
# Secular polynomials of the Hückel model of C₆₀

In the Hückel model of icosahedral C₆₀, each atom carries one radial p orbital. The Hamiltonian has diagonal elements α, elements β < 0 along pentagon edges, and eta·β (eta > 0) along edges shared by two hexagons. Energies are α + xβ.

Symmetry splits the problem into blocks, taken here as given. With tau = (1+√5)/2, pentagon bonds contribute the diagonal elements c0 = 2, c1 = tau−1, c2 = −tau. A 2×2 block with diagonal elements c+eta·q and c′−eta·q has the secular polynomial

x² − (c+c′)x + cc′ + eta·q(c′−c) − eta²,

where q follows from the group characters. Its simplified forms for the species T1u, T2u, Gg, Gu, Hu are pT1u, pT2u, pGg, pGu, pHu.

With ξ = x−eta, the 3×3 Hg block has the determinant

(ξ−2)(ξ²+ξ−1) + (2·eta/5)[3(ξ²+ξ−1) + (ξ−2)(2ξ+1)].

In the theorem on this square bracket, x stands for ξ.
-/

open Real

namespace SecularPolynomialsOfTheHCkel

/-- For the T1u block, with c = c0, c′ = c1 and q = 1/√5, the secular polynomial equals x² − tau²·x + (2 − eta)/tau − eta². -/
theorem t1u_secular_polynomial (x eta c0 tau c1 pT1u : ℝ) (heta : 0 < eta) (ec0 : c0 = 2) (etau : tau = (1 + √5) / 2)
    (ec1 : c1 = tau - 1) (epT1u : pT1u = x ^ 2 - tau ^ 2 * x + (2 - eta) / tau - eta ^ 2) :
    x ^ 2 - (c0 + c1) * x + c0 * c1 + eta * (c1 - c0) / √5 - eta ^ 2 = pT1u := by
  subst epT1u ec1 etau ec0
  grind

/-- For the T2u block, with c = c0, c′ = c2 and q = −1/√5, the secular polynomial equals x² − x/tau² − (2 − eta)·tau − eta². -/
theorem t2u_secular_polynomial (x eta c0 tau c2 pT2u : ℝ) (heta : 0 < eta) (ec0 : c0 = 2) (etau : tau = (1 + √5) / 2)
    (ec2 : c2 = -tau) (epT2u : pT2u = x ^ 2 - x / tau ^ 2 - (2 - eta) * tau - eta ^ 2) :
    x ^ 2 - (c0 + c2) * x + c0 * c2 - eta * (c2 - c0) / √5 - eta ^ 2 = pT2u := by
  subst epT2u ec2 etau ec0
  grind

/-- For the Gg block, with c = c1, c′ = c2 and q = 0, the secular polynomial equals x² + x − 1 − eta². -/
theorem gg_secular_polynomial (x eta tau c1 c2 pGg : ℝ) (heta : 0 < eta) (etau : tau = (1 + √5) / 2)
    (ec1 : c1 = tau - 1) (ec2 : c2 = -tau) (epGg : pGg = x ^ 2 + x - 1 - eta ^ 2) :
    x ^ 2 - (c1 + c2) * x + c1 * c2 - eta ^ 2 = pGg := by
  subst epGg ec2 ec1 etau
  grind

/-- For the Gu block, with c = c1, c′ = c2 and q = 2/√5, the secular polynomial equals x² + x − (1 + eta)². -/
theorem gu_secular_polynomial (x eta tau c1 c2 pGu : ℝ) (heta : 0 < eta) (etau : tau = (1 + √5) / 2)
    (ec1 : c1 = tau - 1) (ec2 : c2 = -tau) (epGu : pGu = x ^ 2 + x - (1 + eta) ^ 2) :
    x ^ 2 - (c1 + c2) * x + c1 * c2 + 2 * eta * (c2 - c1) / √5 - eta ^ 2 = pGu := by
  subst epGu ec2 ec1 etau
  grind

/-- For the Hu block, with c = c1, c′ = c2 and q = −1/√5, the secular polynomial equals x² + x − 1 + eta − eta². -/
theorem hu_secular_polynomial (x eta tau c1 c2 pHu : ℝ) (heta : 0 < eta) (etau : tau = (1 + √5) / 2)
    (ec1 : c1 = tau - 1) (ec2 : c2 = -tau) (epHu : pHu = x ^ 2 + x - 1 + eta - eta ^ 2) :
    x ^ 2 - (c1 + c2) * x + c1 * c2 - eta * (c2 - c1) / √5 - eta ^ 2 = pHu := by
  subst epHu ec2 ec1 etau
  grind

/-- The square bracket in the Hg determinant, 3(ξ² + ξ − 1) + (ξ − 2)(2ξ + 1), equals 5(ξ² − 1). The variable x here stands for ξ. -/
theorem hg_determinant_bracket_simplifies (x : ℝ) :
    3 * (x ^ 2 + x - 1) + (x - 2) * (2 * x + 1) = 5 * (x ^ 2 - 1) := by
  ring

/-- For equal bonds, eta = 1 and ξ = x − 1, the Hg secular polynomial (ξ − 2)(ξ² + ξ − 1) + 2·eta·(ξ² − 1) factors as (x − 1)(x² − x − 3). -/
theorem hg_secular_polynomial_factors_for_equal_bonds (x : ℝ) :
    (x - 1 - 2) * ((x - 1) ^ 2 + (x - 1) - 1) + 2 * 1 * ((x - 1) ^ 2 - 1) = (x - 1) * (x ^ 2 - x - 3) := by
  ring

end SecularPolynomialsOfTheHCkel
